import Mathlib

/-!
# On-resonance efficiency of a ring detector coupled to one bus waveguide

A single-mode ring waveguide is coupled without loss to one bus waveguide and driven steadily on resonance, with light circulating in one direction. The energy stored in the ring is lost at three positive rates that do not depend on that energy: gc to the bus, gd to useful absorption that releases carriers, and gs to all other loss, such as scattering and bending. Each is a rate for energy, not for field amplitude. Their sum is the total rate G, and gd + gs is the intrinsic loss rate of the ring. The efficiency is the usefully absorbed power divided by the power in the bus just before the ring. For this model it is 4·gc·gd/G² on resonance, which is the starting expression here.
-/

open Real

namespace OnResonanceEfficiencyOfARing

/-- The on-resonance efficiency equals the useful share of the intrinsic loss, gd/(gd + gs), times the factor 1 − ((gc − gd − gs)/(gc + gd + gs))². -/
theorem efficiency_eq_useful_share_mul_uptake (gc gd gs G : ℝ) (hgc : 0 < gc) (hgd : 0 < gd) (hgs : 0 < gs) (eG : G = gc + gd + gs) :
    4 * gc * gd / G ^ 2 = gd / (gd + gs) * (1 - ((gc - gd - gs) / (gc + gd + gs)) ^ 2) := by
  subst eG
  field_simp
  ring

/-- With gc and gs fixed, the derivative of the on-resonance efficiency with respect to the useful absorption rate gd is zero at gd = gc + gs. -/
theorem efficiency_stationary_in_useful_absorption (gc gs : ℝ) (hgc : 0 < gc) (hgs : 0 < gs) :
    deriv (fun gd ↦ 4 * gc * gd / (gc + gd + gs) ^ 2) (gc + gs) = 0 := by
  have hder : HasDerivAt (fun gd ↦ 4 * gc * gd / (gc + gd + gs) ^ 2) _ (gc + gs) :=
    ((hasDerivAt_id' _).const_mul (4 * gc)).fun_div ((((hasDerivAt_id' _).const_add gc).add_const gs).fun_pow 2) (by positivity)
  rw [hder.deriv]
  ring

/-- When the useful absorption rate is gc + gs, the on-resonance efficiency is gc/(gc + gs). -/
theorem efficiency_at_stationary_useful_absorption (gc gs : ℝ) (hgc : 0 < gc) (hgs : 0 < gs) :
    4 * gc * (gc + gs) / (gc + (gc + gs) + gs) ^ 2 = gc / (gc + gs) := by
  field_simp
  ring

end OnResonanceEfficiencyOfARing
